import Mathlib

/-!
# Second-order hyperfine mixing: corrections to the hyperfine constants

Weak hyperfine coupling mixes a field-free atom's fine-structure levels in second order. p is the nuclear spin I, r the electronic angular momentum J, nI=I(I+1), nJ=J(J+1), and x the eigenvalue of I·J. Hyperfine energies are U₀+Ax+(B/4)·g2/den2+C·g3/den3+…, with quadrupole and octupole polynomials g2, g3 and normalisers den2, den3. A level with J′=J−1 causes dipole–dipole and dipole–quadrupole shifts proportional to gx and (2x+J+1)·gx, respectively.

The last three theorems concern an LS-coupled sp ³P₂ model (J=2) with s-electron contact constant a and p-electron quadrupole constant B₀. Here us=a²(1/Δ₁+2/Δₛ) and vs=aB₀/Δ₁, where Δ₁, Δₛ are the ³P₂ energy minus those of ³P₁, ¹P₁. With electronic (interlevel) and nuclear rank-k reduced matrix elements tₖ, mₖ, etm is t₁²m₁²/Δ summed over both levels, and zrm=t₁t₂m₁m₂/(Δ₁√((2I−1)(2I+3))) for ³P₁. Their model values and the general correction formulas are taken as given.
-/

open Real

namespace SecondOrderHyperfineMixingCorrectionsTo

/-- At x = IJ, the value in the stretched state F = I+J, the quadrupole polynomial 6x² + 3x − 2I(I+1)J(J+1) equals its normaliser I(2I−1)J(2J−1). -/
theorem quadrupole_polynomial_at_stretched_state (p r den2 : ℝ) (hp : 0 < p) (hr : 0 < r)
    (eden2 : den2 = p * (2 * p - 1) * r * (2 * r - 1)) :
    6 * (p * r) ^ 2 + 3 * (p * r) - 2 * (p * (p + 1)) * (r * (r + 1)) = den2 := by
  subst eden2
  ring

/-- At the stretched-state value x = IJ, the octupole polynomial equals its normaliser (I−1)(J−1)·I(2I−1)J(2J−1). -/
theorem octupole_polynomial_at_stretched_state (p r den2 den3 : ℝ) (hp : 0 < p) (hr : 0 < r)
    (eden2 : den2 = p * (2 * p - 1) * r * (2 * r - 1))
    (eden3 : den3 = (p - 1) * (r - 1) * den2) :
    10 * (p * r) ^ 3 + 20 * (p * r) ^ 2 + 2 * (p * (p + 1) + r * (r + 1) + 3 - 3 * (p * (p + 1)) * (r * (r + 1))) * (p * r) - 5 * (p * (p + 1)) * (r * (r + 1)) = den3 := by
  subst eden3 eden2
  ring

/-- The dipole–dipole factor gx = (IJ−x)(x+IJ+J) equals the quadratic I(I+1)J² − Jx − x². -/
theorem dipole_dipole_factor_in_powers_of_x (x p r gx nI : ℝ) (hp : 0 < p) (hr : 0 < r) (egx : gx = (p * r - x) * (x + p * r + r))
    (enI : nI = p * (p + 1)) :
    gx = nI * r ^ 2 - r * x - x ^ 2 := by
  subst enI egx
  ring

/-- The dipole–quadrupole factor (2x+J+1)·gx equals the cubic −2x³ − (3J+1)x² + (2·nI·J² − nJ)x + nI·nJ·J. -/
theorem dipole_quadrupole_factor_in_powers_of_x (x p r gx nI nJ : ℝ) (hp : 0 < p) (hr : 0 < r) (egx : gx = (p * r - x) * (x + p * r + r))
    (enI : nI = p * (p + 1)) (enJ : nJ = r * (r + 1)) :
    (2 * x + r + 1) * gx = (-2) * x ^ 3 - (3 * r + 1) * x ^ 2 + (2 * nI * r ^ 2 - nJ) * x + nI * nJ * r := by
  subst enJ enI egx
  ring

/-- The square of the eigenvalue x of I·J is one sixth of the quadrupole polynomial, minus x/2, plus the constant nI·nJ/3. -/
theorem x_squared_via_quadrupole_polynomial (x p r nI nJ g2 : ℝ) (hp : 0 < p) (hr : 0 < r) (enI : nI = p * (p + 1))
    (enJ : nJ = r * (r + 1)) (eg2 : g2 = 6 * x ^ 2 + 3 * x - 2 * nI * nJ) :
    x ^ 2 = g2 / 6 - x / 2 + nI * nJ / 3 := by
  subst eg2 enJ enI
  ring

/-- The cube of the eigenvalue x of I·J is one tenth of the octupole polynomial, minus 2x², plus a term linear in x and the constant nI·nJ/2. -/
theorem x_cubed_via_octupole_polynomial (x p r nI nJ g3 : ℝ) (hp : 0 < p) (hr : 0 < r) (enI : nI = p * (p + 1))
    (enJ : nJ = r * (r + 1))
    (eg3 : g3 = 10 * x ^ 3 + 20 * x ^ 2 + 2 * (nI + nJ + 3 - 3 * nI * nJ) * x - 5 * nI * nJ) :
    x ^ 3 = g3 / 10 - 2 * x ^ 2 - (nI + nJ + 3 - 3 * nI * nJ) * x / 5 + nI * nJ / 2 := by
  subst eg3 enJ enI
  ring

/-- The dipole–dipole factor gx is the sum of the constant I(I+1)J(2J−1)/3, the dipole term −(2J−1)x/2 and the quadrupole term −g2/6. -/
theorem dipole_dipole_factor_in_ranks_0_1_2 (x p r nI nJ g2 gx : ℝ) (hp : 0 < p) (hr : 0 < r) (enI : nI = p * (p + 1))
    (enJ : nJ = r * (r + 1)) (eg2 : g2 = 6 * x ^ 2 + 3 * x - 2 * nI * nJ)
    (egx : gx = (p * r - x) * (x + p * r + r)) :
    gx = nI * r * (2 * r - 1) / 3 - (2 * r - 1) * x / 2 - g2 / 6 := by
  subst egx eg2 enJ enI
  ring

/-- The dipole–quadrupole factor (2x+J+1)·gx is the sum of the dipole term (2I−1)(2I+3)(J−1)(2J−1)x/10, the quadrupole term −(J−1)·g2/2 and the octupole term −g3/5, with no rank-0 term. -/
theorem dipole_quadrupole_factor_in_ranks_1_2_3 (x p r nI nJ g2 g3 gx : ℝ) (hp : 0 < p) (hr : 0 < r) (enI : nI = p * (p + 1))
    (enJ : nJ = r * (r + 1)) (eg2 : g2 = 6 * x ^ 2 + 3 * x - 2 * nI * nJ)
    (eg3 : g3 = 10 * x ^ 3 + 20 * x ^ 2 + 2 * (nI + nJ + 3 - 3 * nI * nJ) * x - 5 * nI * nJ)
    (egx : gx = (p * r - x) * (x + p * r + r)) :
    (2 * x + r + 1) * gx = (2 * p - 1) * (2 * p + 3) * (r - 1) * (2 * r - 1) * x / 10 - (r - 1) * g2 / 2 - g3 / 5 := by
  subst egx eg3 eg2 enJ enI
  ring

/-- In the ³P₂ model with us > 0, the expression etm/(3(2I+1)(2J+1)) for the dipole–dipole shift of the weighted mean energy U₀ equals I(I+1)·us/24. -/
theorem model_dipole_dipole_shift_of_mean_energy (p us etm : ℝ) (hp : 0 < p) (hus : 0 < us)
    (eetm : etm = 5 / 8 * p * (p + 1) * (2 * p + 1) * us) :
    etm / (3 * (2 * p + 1) * (2 * 2 + 1)) = p * (p + 1) * us / 24 := by
  subst eetm
  field_simp
  ring

/-- In the ³P₂ model with us > 0, vs > 0 and I ≠ 1/2, the expression for the dipole–dipole plus dipole–quadrupole correction to the quadrupole constant B equals −I(2I−1)·us/12 + 3·vs/4. -/
theorem model_correction_to_quadrupole_constant (p us vs etm zrm : ℝ) (hp : 0 < p) (hus : 0 < us) (hvs : 0 < vs) (hne : 2 * p - 1 ≠ 0)
    (eetm : etm = 5 / 8 * p * (p + 1) * (2 * p + 1) * us)
    (ezrm : zrm = (-15) / 16 * (p + 1) * (2 * p + 1) * vs / (2 * p - 1)) :
    (-(2 * p - 1)) * (2 * etm / 3 + 4 * (2 - 1) * zrm) / ((p + 1) * (2 * p + 1) * (2 * 2 + 1)) = (-p) * (2 * p - 1) * us / 12 + 3 * vs / 4 := by
  subst ezrm eetm
  field_simp
  ring

/-- In the ³P₂ model with vs > 0 and I ≠ 1/2, the expression for the dipole–quadrupole correction to the octupole constant C equals 3(I−1)·vs/40. -/
theorem model_correction_to_octupole_constant (p vs zrm : ℝ) (hp : 0 < p) (hvs : 0 < vs) (hne : 2 * p - 1 ≠ 0)
    (ezrm : zrm = (-15) / 16 * (p + 1) * (2 * p + 1) * vs / (2 * p - 1)) :
    (-2) * (p - 1) * (2 * p - 1) * (2 - 1) * zrm / (5 * ((p + 1) * (2 * p + 1) * (2 * 2 + 1))) = 3 * (p - 1) * vs / 40 := by
  subst ezrm
  field_simp
  ring

end SecondOrderHyperfineMixingCorrectionsTo
